# The lowest one-electron energy over orbital rotations pairs the spectra of D and h in opposite order

Let $D$ and $h$ be real symmetric $m\times m$ matrices with eigenvalues $\delta_0\ge\dots\ge\delta_{m-1}$ and $\varepsilon_0\ge\dots\ge\varepsilon_{m-1}$. Then

$$\min_{U^TU=1}\operatorname{tr}(D\,U^ThU)=\sum_{k=0}^{m-1}\delta_k\,\varepsilon_{m-1-k},\qquad \max_{U^TU=1}\operatorname{tr}(D\,U^ThU)=\sum_{k=0}^{m-1}\delta_k\,\varepsilon_k ,$$

and both values are attained. Both spectra are numbered downwards, so $\varepsilon_0$ is the highest level, contrary to the usual numbering of orbital energies.

## Orbital rotations at fixed density matrix

A multiconfigurational self-consistent-field calculation optimises both the expansion coefficients of the wavefunction and the orbitals. In a two-step scheme, the orbital step holds the coefficients fixed. They determine the one-particle density matrix $D$, whose eigenvalues are the natural occupation numbers. A rotation $U$ of the orthonormal orbitals changes the matrix of the one-electron Hamiltonian from $h$ to $U^ThU$. Without interaction the energy is $E(U)=\operatorname{tr}(D\,U^ThU)$.

The minimum puts the largest occupation into the lowest level, the next largest into the next level, and so on. If every occupation is 0 or 2, this is the aufbau energy of non-interacting electrons. For fractional occupations, the formula gives a reference value for an orbital optimiser run at fixed $D$, with the two-electron integrals set to zero and all orbital rotations allowed.

The step from here to a real molecule is the electron repulsion. It adds a term of fourth order in $U$. Since the repulsion energy is nonnegative, the formula still gives a lower bound for the minimum of the sum, but in general not its value.

## The two theorems in words

`isLeast_orbitalEnergy` takes two matrices with real entries, indexed by a finite type `n`, and one hypothesis for each: `D.IsHermitian` and `h.IsHermitian`. Over the reals this means symmetric. The set in the statement contains every energy $E$ that some $U$ with `Uᵀ * U = 1` produces. `IsLeast` says that the given number belongs to this set and is a lower bound for it, so the minimum is attained.

The number is built from `eigenvalues₀`, Mathlib's list of eigenvalues in descending order, repeated according to multiplicity. `Fin.rev k` stands for $m-1-k$ and so reads the spectrum of $h$ from the bottom. `isGreatest_orbitalEnergy` is the corresponding statement for the maximum, without the reversal.

Two names need care. `orbitalEnergy` is the total one-electron energy $E(U)$, not the energy of a single orbital. The letter `S` denotes a matrix of weights, not the overlap matrix of an atomic-orbital basis.

The occupations need not lie between 0 and 2, since symmetry of $D$ is enough. The matrices are real and finite, so complex orbitals would need a separate statement. Rotations with determinant $-1$ are admitted, and the minimising $U$ is not claimed to be unique.

## The energy as a sum over squared overlaps

Write $D=V\operatorname{diag}(d)V^T$ and $h=W\operatorname{diag}(e)W^T$ with orthogonal $V$ and $W$. Their columns are the natural orbitals and the eigenorbitals of $h$. Choose the order of the columns so that $d$ descends while $e$ ascends. With $O=W^TUV$, cyclicity of the trace gives

$$E(U)=\operatorname{tr}\bigl(\operatorname{diag}(d)\,O^T\operatorname{diag}(e)\,O\bigr)=\sum_{i,j}d_i\,e_j\,O_{ji}^2 .$$

The matrix $O$ is orthogonal, because $O^TO=V^TU^TWW^TUV=1$. Put $S_{ji}=O_{ji}^2$. These weights are nonnegative, and

$$\sum_i S_{ji}=(OO^T)_{jj}=1,\qquad \sum_j S_{ji}=(O^TO)_{ii}=1 .$$

A matrix with these properties is called doubly stochastic. It spreads the occupations over the levels.

## The lower bound from permutations

Birkhoff's theorem says that a doubly stochastic matrix is a mixture of permutation matrices: $S=\sum_\sigma w_\sigma P_\sigma$ with $w_\sigma\ge0$ and $\sum_\sigma w_\sigma=1$. Here $(P_\sigma)_{ji}=1$ if $\sigma(j)=i$, and 0 otherwise. Hence

$$E(U)=\sum_\sigma w_\sigma\sum_j d_{\sigma(j)}\,e_j .$$

Each inner sum is at least $\sum_j d_je_j$. To see this, suppose that the sequence $d_{\sigma(j)}$ is not descending. Then there are $j<k$ with $d_{\sigma(j)}<d_{\sigma(k)}$. Exchanging these two occupations changes the sum by

$$(d_{\sigma(k)}-d_{\sigma(j)})(e_j-e_k)\le0 .$$

Finitely many such exchanges put the occupations into descending order, and none of them raises the sum. This is the rearrangement inequality. Averaging with the weights $w_\sigma$ gives $E(U)\ge\sum_j d_je_j$.

## The rotation that reaches the bound

Take $U=WV^T$. It is orthogonal and maps the $i$-th column of $V$ to the $i$-th column of $W$. Then $O=W^TWV^TV=1$, so $S$ is the identity and $E(U)=\sum_i d_ie_i$. In the notation of the opening this is $\sum_k\delta_k\varepsilon_{m-1-k}$.

For the maximum, replace $h$ by $-h$, which changes the sign of every energy. If $d$ and $e$ both descend, then $-e$ ascends, and the minimum for $-h$ is $-\sum_i d_ie_i$. The maximum for $h$ is therefore $\sum_i d_ie_i$.

## Definitions, lemmas and both optima in Lean

```lean
import Mathlib

open Matrix

namespace GlobalOrbitalOptimum

variable {n : Type*} [Fintype n] [DecidableEq n]

/-- The number `tr(D Uᵀ h U)`. For orthogonal `U` it is the one-electron energy of a fixed density
matrix `D` after the orbitals in which the Hamiltonian `h` is written are rotated by `U`. -/
def orbitalEnergy (D h U : Matrix n n ℝ) : ℝ := trace (D * (Uᵀ * h * U))

/-- The squared entries of an overlap matrix between two sets of orbitals. -/
def overlapWeights (O : Matrix n n ℝ) : Matrix n n ℝ := Matrix.of fun i j => O i j ^ 2

/-- If `O` is orthogonal, as is the overlap matrix between two orthonormal bases of the same orbital
space, its squared entries are nonnegative, and each row and each column of them sums to one. -/
theorem overlapWeights_doublyStochastic {O : Matrix n n ℝ} (hO : Oᵀ * O = 1) :
    overlapWeights O ∈ doublyStochastic ℝ n := by
  have hO' : O * Oᵀ = 1 := mul_eq_one_comm.mp hO
  rw [mem_doublyStochastic_iff_sum]
  refine ⟨fun i j => sq_nonneg (O i j), fun i => ?_, fun j => ?_⟩
  · have h := congrFun (congrFun hO' i) i
    simpa [overlapWeights, Matrix.mul_apply, sq] using h
  · have h := congrFun (congrFun hO j) j
    simpa [overlapWeights, Matrix.mul_apply, sq] using h

/-- For `D = V diag(d) Vᵀ` and `h = W diag(e) Wᵀ`, the energy is the sum of the products
`d i * e j`, each weighted by the squared entry of `Wᵀ U V`. -/
theorem orbitalEnergy_eq_sum (V W U : Matrix n n ℝ) (d e : n → ℝ) :
    orbitalEnergy (V * diagonal d * Vᵀ) (W * diagonal e * Wᵀ) U
      = ∑ i, ∑ j, d i * e j * overlapWeights (Wᵀ * U * V) j i := by
  -- cyclicity of the trace moves everything into the two eigenbases
  have h : orbitalEnergy (V * diagonal d * Vᵀ) (W * diagonal e * Wᵀ) U
      = trace (diagonal d * ((Wᵀ * U * V)ᵀ * diagonal e * (Wᵀ * U * V))) := by
    unfold orbitalEnergy
    simp only [transpose_mul, transpose_transpose, Matrix.mul_assoc]
    rw [Matrix.trace_mul_comm V]
    simp only [Matrix.mul_assoc]
  rw [h]
  unfold Matrix.trace
  refine Finset.sum_congr rfl fun i _ => ?_
  rw [diag_apply, diagonal_mul, Matrix.mul_apply, Finset.mul_sum]
  refine Finset.sum_congr rfl fun j _ => ?_
  rw [mul_diagonal, transpose_apply]
  simp only [overlapWeights, of_apply]
  ring

/-- If occupations `d` and orbital energies `e` are oppositely ordered, no doubly stochastic
redistribution of the occupations over the levels lowers the energy. -/
theorem paired_le_redistributed {S : Matrix n n ℝ} (hS : S ∈ doublyStochastic ℝ n)
    {d e : n → ℝ} (hde : Antivary d e) :
    ∑ i, d i * e i ≤ ∑ i, ∑ j, d i * e j * S j i := by
  -- Birkhoff: S is a mixture of permutations
  obtain ⟨w, hw, hw1, rfl⟩ := exists_eq_sum_perm_of_mem_doublyStochastic hS
  have key : ∀ σ : Equiv.Perm n,
      ∑ i, ∑ j, d i * e j * (σ.permMatrix ℝ) j i = ∑ j, d (σ j) * e j := by
    intro σ
    rw [Finset.sum_comm]
    refine Finset.sum_congr rfl fun j _ => ?_
    simp [Equiv.Perm.permMatrix, PEquiv.toMatrix_apply, Equiv.toPEquiv_apply]
  calc ∑ i, d i * e i = ∑ σ, w σ * ∑ i, d i * e i := by
        rw [← Finset.sum_mul, hw1, one_mul]
    -- rearrangement inequality for each permutation
    _ ≤ ∑ σ : Equiv.Perm n, w σ * ∑ j, d (σ j) * e j :=
        Finset.sum_le_sum fun σ _ =>
          mul_le_mul_of_nonneg_left hde.sum_mul_le_sum_comp_perm_mul (hw σ)
    _ = ∑ σ : Equiv.Perm n, w σ * ∑ i, ∑ j, d i * e j * (σ.permMatrix ℝ) j i := by
        simp only [key]
    _ = _ := by
        simp only [Matrix.sum_apply, Matrix.smul_apply, smul_eq_mul, Finset.mul_sum]
        rw [Finset.sum_comm]
        refine Finset.sum_congr rfl fun i _ => ?_
        rw [Finset.sum_comm]
        refine Finset.sum_congr rfl fun j _ => Finset.sum_congr rfl fun σ _ => ?_
        ring

/-- If `D` and `h` have orthonormal eigenbases `V` and `W` in which their eigenvalues `d` and
`e` are oppositely ordered, the least energy over all orbital rotations is `∑ d i * e i`. -/
theorem isLeast_of_spectral {D h V W : Matrix n n ℝ} {d e : n → ℝ}
    (hV : Vᵀ * V = 1) (hW : Wᵀ * W = 1) (hD : D = V * diagonal d * Vᵀ)
    (hh : h = W * diagonal e * Wᵀ) (hde : Antivary d e) :
    IsLeast {E | ∃ U : Matrix n n ℝ, Uᵀ * U = 1 ∧ orbitalEnergy D h U = E}
      (∑ i, d i * e i) := by
  constructor
  · -- the rotation W Vᵀ maps one eigenbasis onto the other
    refine ⟨W * Vᵀ, ?_, ?_⟩
    · calc (W * Vᵀ)ᵀ * (W * Vᵀ) = V * (Wᵀ * W) * Vᵀ := by
            simp only [transpose_mul, transpose_transpose, Matrix.mul_assoc]
        _ = 1 := by rw [hW, Matrix.mul_one, mul_eq_one_comm.mp hV]
    · have hO : Wᵀ * (W * Vᵀ) * V = 1 := by
        rw [← Matrix.mul_assoc, hW, Matrix.one_mul, hV]
      rw [hD, hh, orbitalEnergy_eq_sum, hO]
      simp [overlapWeights, Matrix.one_apply, ite_pow]
  · rintro E ⟨U, hU, rfl⟩
    rw [hD, hh, orbitalEnergy_eq_sum]
    refine paired_le_redistributed (overlapWeights_doublyStochastic ?_) hde
    calc (Wᵀ * U * V)ᵀ * (Wᵀ * U * V) = Vᵀ * (Uᵀ * (W * Wᵀ) * U) * V := by
          simp only [transpose_mul, transpose_transpose, Matrix.mul_assoc]
      _ = 1 := by rw [mul_eq_one_comm.mp hW, Matrix.mul_one, hU, Matrix.mul_one, hV]

/-- A real symmetric matrix has an orthonormal eigenbasis in which its eigenvalues appear in
any prescribed order `π`. -/
theorem exists_spectral {A : Matrix n n ℝ} (hA : A.IsHermitian)
    (π : n ≃ Fin (Fintype.card n)) :
    ∃ W : Matrix n n ℝ, Wᵀ * W = 1 ∧
      A = W * diagonal (fun i => hA.eigenvalues₀ (π i)) * Wᵀ := by
  obtain ⟨W, hW, hAW⟩ : ∃ W : Matrix n n ℝ, Wᵀ * W = 1 ∧
      A = W * diagonal hA.eigenvalues * Wᵀ := by
    refine ⟨hA.eigenvectorUnitary, ?_, ?_⟩
    · have h := mem_unitaryGroup_iff'.mp hA.eigenvectorUnitary.2
      rwa [star_eq_conjTranspose, conjTranspose_eq_transpose_of_trivial] at h
    · exact hA.spectral_theorem.trans (Unitary.conjStarAlgAut_apply _ _)
  obtain ⟨τ, hτ⟩ : ∃ τ : Equiv.Perm n,
      ∀ k, hA.eigenvalues (τ k) = hA.eigenvalues₀ (π k) :=
    ⟨π.trans (Fintype.equivOfCardEq (Fintype.card_fin _)),
      fun k => by simp [IsHermitian.eigenvalues]⟩
  -- reorder the eigenvectors, that is, the columns of W
  refine ⟨W.submatrix id τ, ?_, hAW.trans ?_⟩
  · ext i j
    have h := congrFun (congrFun hW (τ i)) (τ j)
    simpa [Matrix.mul_apply, Matrix.one_apply] using h
  · ext i j
    rw [Matrix.mul_apply, Matrix.mul_apply]
    simp only [mul_diagonal, transpose_apply, submatrix_apply, id_eq, ← hτ]
    exact (Equiv.sum_comp τ (fun k => W i k * hA.eigenvalues k * W j k)).symm

/-- For real symmetric `D` and `h`, the minimum of `tr(D Uᵀ h U)` over orthogonal `U` exists
and is the sum of products of the eigenvalues of `D` in descending order with those of `h` in
ascending order. -/
theorem isLeast_orbitalEnergy {D h : Matrix n n ℝ} (hD : D.IsHermitian)
    (hh : h.IsHermitian) :
    IsLeast {E | ∃ U : Matrix n n ℝ, Uᵀ * U = 1 ∧ orbitalEnergy D h U = E}
      (∑ k, hD.eigenvalues₀ k * hh.eigenvalues₀ (Fin.rev k)) := by
  let π := Fintype.equivFin n
  obtain ⟨V, hV, hDV⟩ := exists_spectral hD π
  obtain ⟨W, hW, hhW⟩ := exists_spectral hh (π.trans Fin.revPerm)
  rw [← Equiv.sum_comp π (fun k => hD.eigenvalues₀ k * hh.eigenvalues₀ (Fin.rev k))]
  refine isLeast_of_spectral hV hW hDV hhW fun i j hij => ?_
  refine hD.eigenvalues₀_antitone (le_of_not_ge fun hji => ?_)
  exact not_le_of_gt hij (hh.eigenvalues₀_antitone (Fin.rev_le_rev.mpr hji))

/-- For real symmetric `D` and `h`, the maximum of `tr(D Uᵀ h U)` over orthogonal `U` exists
and is the sum of products of the eigenvalues of both matrices in descending order. -/
theorem isGreatest_orbitalEnergy {D h : Matrix n n ℝ} (hD : D.IsHermitian)
    (hh : h.IsHermitian) :
    IsGreatest {E | ∃ U : Matrix n n ℝ, Uᵀ * U = 1 ∧ orbitalEnergy D h U = E}
      (∑ k, hD.eigenvalues₀ k * hh.eigenvalues₀ k) := by
  let π := Fintype.equivFin n
  obtain ⟨V, hV, hDV⟩ := exists_spectral hD π
  obtain ⟨W, hW, hhW⟩ := exists_spectral hh π
  have hneg : -h = W * diagonal (fun i => -hh.eigenvalues₀ (π i)) * Wᵀ := by
    rw [← diagonal_neg, Matrix.mul_neg, Matrix.neg_mul, ← hhW]
  have hflip : ∀ U, orbitalEnergy D (-h) U = -orbitalEnergy D h U := fun U => by
    simp [orbitalEnergy]
  -- maximising for h is minimising for -h
  have hmin := isLeast_of_spectral hV hW hDV hneg fun i j hij =>
    hD.eigenvalues₀_antitone (le_of_not_ge fun hji =>
      not_le_of_gt hij (neg_le_neg (hh.eigenvalues₀_antitone hji)))
  simp only [mul_neg, Finset.sum_neg_distrib] at hmin
  rw [Equiv.sum_comp π (fun k => hD.eigenvalues₀ k * hh.eigenvalues₀ k)] at hmin
  obtain ⟨⟨U, hU, hE⟩, hlow⟩ := hmin
  refine ⟨⟨U, hU, ?_⟩, ?_⟩
  · rw [hflip] at hE
    exact neg_injective hE
  · rintro E ⟨U', hU', rfl⟩
    have h' := hlow ⟨U', hU', rfl⟩
    rw [hflip] at h'
    exact neg_le_neg_iff.mp h'

end GlobalOrbitalOptimum
```

```lean
#print axioms GlobalOrbitalOptimum.isLeast_of_spectral
#print axioms GlobalOrbitalOptimum.isLeast_orbitalEnergy
#print axioms GlobalOrbitalOptimum.isGreatest_orbitalEnergy
```

```
'GlobalOrbitalOptimum.isLeast_of_spectral' depends on axioms: [propext, Classical.choice, Quot.sound]
'GlobalOrbitalOptimum.isLeast_orbitalEnergy' depends on axioms: [propext, Classical.choice, Quot.sound]
'GlobalOrbitalOptimum.isGreatest_orbitalEnergy' depends on axioms: [propext, Classical.choice, Quot.sound]
```

## From squared overlaps to ordered spectra

`orbitalEnergy_eq_sum` is the double sum over squared overlaps. Its first half uses `Matrix.trace_mul_comm` to move $V$ around the trace, and its second half writes out the matrix products. `overlapWeights_doublyStochastic` reads the row and column sums from the diagonals of $OO^T=1$ and $O^TO=1$. The first of these equations follows from the second by `mul_eq_one_comm`, which applies because the matrices are square and finite.

`isLeast_of_spectral` joins the two halves of the argument for given eigenbases. The first part of its proof inserts `W * Vᵀ` and finds that the overlap matrix is 1. The second takes an arbitrary orthogonal $U$, shows that $W^TUV$ is orthogonal, and applies the lower bound `paired_le_redistributed`.

The index type `n` carries no order, so "descending" has no direct meaning for $d$ and $e$. The condition `Antivary d e` replaces it: whenever `e i < e j`, also `d j ≤ d i`.

`exists_spectral` supplies the eigenbases. It starts from Mathlib's spectral theorem and permutes the columns of the eigenvector matrix by `τ`, so that the eigenvalues appear in the order prescribed by `π`. The main theorem calls it with `π` for $D$ and with `π.trans Fin.revPerm` for $h$. Opposite ordering then follows because `eigenvalues₀` is descending and `Fin.rev` reverses the order. For the maximum, `hneg` gives the spectral form of $-h$, and `hflip` records the change of sign of the energy.

## Birkhoff's theorem as a source of weights

The central Mathlib device is `exists_eq_sum_perm_of_mem_doublyStochastic`, used in `paired_le_redistributed`. Given that `S` is doubly stochastic, it returns a weight `w σ` for each permutation, together with three facts: the weights are nonnegative (`hw`), they sum to one (`hw1`), and the weighted sum of permutation matrices equals `S`. The pattern `rfl` in the `obtain` line uses the last fact at once, replacing `S` by the mixture throughout the goal.

What remains is an inequality between finite sums. The auxiliary statement `key` evaluates the energy for one permutation matrix as `∑ j, d (σ j) * e j`. This is the form in which Mathlib states the rearrangement inequality, `sum_mul_le_sum_comp_perm_mul`. The `calc` block follows the derivation: it writes the paired sum as its own weighted average, bounds it permutation by permutation, and reassembles the double sum. Nonnegativity of the weights enters in the middle step, where each inequality is multiplied by `w σ`.
